import Mathlib

/-!
# Sensitivity of the bonding p weight inferred from the g-shift of a silicon dangling bond

An axial silicon dangling bond holds one unpaired electron in a real orbital d. A filled pair of bonding levels lies an energy y below d, and an empty pair of antibonding levels lies an energy z above it. The scaled g-shift is v = (g_⊥ − g_e)/(2λβ²), taken as positive. Here g_⊥ is the g-factor for a magnetic field perpendicular to the threefold axis, g_e the free-electron g-factor, λ the spin–orbit constant, and β² the weight in d of the central atom's p orbital along the axis. Each bonding level has the weight w0 in the central atom's p orbitals perpendicular to the axis, and each antibonding level has the weight 1 − w0. The second-order g-shift formula, solved for the bonding weight, gives the premise w0 = y(1 + vz)/(y + z).
-/

open Real

namespace SensitivityOfTheBondingPWeight

/-- The derivative of the bonding weight y(1 + vz)/(y + z) with respect to the scaled g-shift v, at fixed y and z, is yz/(y + z). -/
theorem deriv_bonding_weight_wrt_scaled_g_shift (y z v : ℝ) (hy : 0 < y) (hz : 0 < z) (hv : 0 < v) :
    deriv (fun v ↦ y * (1 + v * z) / (y + z)) v = y * z / (y + z) := by
  have hder : HasDerivAt (fun v ↦ y * (1 + v * z) / (y + z)) _ v :=
    ((((hasDerivAt_id' _).mul_const z).const_add 1).const_mul y).div_const (y + z)
  rw [hder.deriv]
  ring

/-- The derivative of the bonding weight with respect to the separation y between d and the bonding levels, at fixed v and z, is w0·z/(y(y + z)). -/
theorem deriv_bonding_weight_wrt_bonding_separation (y z v w0 : ℝ) (hy : 0 < y) (hz : 0 < z) (hv : 0 < v)
    (ew0 : w0 = y * (1 + v * z) / (y + z)) :
    deriv (fun y ↦ y * (1 + v * z) / (y + z)) y = w0 * z / (y * (y + z)) := by
  subst ew0
  have hder : HasDerivAt (fun y ↦ y * (1 + v * z) / (y + z)) _ y :=
    ((hasDerivAt_id' _).mul_const (1 + v * z)).fun_div ((hasDerivAt_id' _).add_const z) (by positivity)
  rw [hder.deriv]
  field_simp
  ring

/-- The derivative of the bonding weight with respect to the separation z between d and the antibonding levels, at fixed v and y, is −(1 − w0)·y/(z(y + z)). -/
theorem deriv_bonding_weight_wrt_antibonding_separation (y z v w0 : ℝ) (hy : 0 < y) (hz : 0 < z) (hv : 0 < v)
    (ew0 : w0 = y * (1 + v * z) / (y + z)) :
    deriv (fun z ↦ y * (1 + v * z) / (y + z)) z = (-(1 - w0)) * y / (z * (y + z)) := by
  subst ew0
  have hder : HasDerivAt (fun z ↦ y * (1 + v * z) / (y + z)) _ z :=
    ((((hasDerivAt_id' _).const_mul v).const_add 1).const_mul y).fun_div ((hasDerivAt_id' _).const_add y) (by positivity)
  rw [hder.deriv]
  field_simp
  ring

end SensitivityOfTheBondingPWeight
